import Mathlib

/-!
# Capacity of an RC wire: the cubic-logarithm law and the errors of parameters inferred from it

A matched RC wire with τ = RC, flat transmitted-to-noise spectral density ratio G and L = ln G has capacity K = F(L)/(2πτ ln 2), with F(L) ≈ L³/6 + π²L/6 for large L. Readings at two signal levels determine L and τ. To first order, each reading's error in ln K equals s·δL − δ(ln τ), with sensitivity s = F′/F ≈ 3/L. Relative to the pure cubic law, exact readings have errors of about π²/L² in ln K. These relations are assumed; the theorems verify algebraic steps.

In the first theorem, La is L and Da is τ. Elsewhere, La is L at the lower level, Da is the step in L to the higher level, and ea and eb are the errors in ln K at the lower and higher level. log is the natural logarithm.
-/

open Real

namespace CapacityOfAnRcWireThe

/-- The bandwidth L²/(4πτ) multiplied by L/(3 ln 2), which is (1/3) log₂ G, equals the cubic capacity expression L³/(12πτ ln 2). Here La is L and Da is τ. -/
theorem bandwidth_times_third_of_log_ratio_eq_cubic_law (La Da : ℝ) (hLa : 0 < La) (hDa : 0 < Da) (hne : 3 * log 2 ≠ 0)
    (hne1 : 12 * π * log 2 * Da ≠ 0) :
    La ^ 2 / (4 * π * Da) * La / (3 * log 2) = La ^ 3 / (12 * π * log 2 * Da) := by
  ring

/-- Inserting the deviations from the cubic law, ea = π²/La² and eb = π²/(La + Da)², into the large-L expression for δL gives the shift (π²/3)(1/La + 1/(La + Da)). -/
theorem log_ratio_shift_of_cubic_fit (La Da : ℝ) (hLa : 0 < La) (hDa : 0 < Da) :
    La * (La + Da) / (3 * Da) * (π ^ 2 / La ^ 2 - π ^ 2 / (La + Da) ^ 2) = π ^ 2 / 3 * (1 / La + 1 / (La + Da)) := by
  field_simp
  ring

/-- Inserting the deviations from the cubic law, ea = π²/La² and eb = π²/(La + Da)², into the large-L expression for the error of ln τ gives the shift π²/(La(La + Da)). -/
theorem log_time_constant_shift_of_cubic_fit (La Da : ℝ) (hLa : 0 < La) (hDa : 0 < Da) :
    (La * π ^ 2 / La ^ 2 - (La + Da) * π ^ 2 / (La + Da) ^ 2) / Da = π ^ 2 / (La * (La + Da)) := by
  field_simp
  ring

end CapacityOfAnRcWireThe
